import Mathlib

/-!
# Ambipolar diffusion of electrons and ions in a weakly ionized gas

Electrons and singly charged positive ions drift and diffuse along x through a stationary gas, without inertia or magnetic field. Their mobilities are ue, ui, their diffusion coefficients de, di. Under quasineutrality both have density nn, with gradient g = ∂nn/∂x; in a field E the particle fluxes are ui·nn·E − di·g (ions) and −ue·nn·E − de·g (electrons). Esym is the ambipolar field, Dsym the ambipolar diffusion coefficient, jj the current density divided by the elementary charge e, and Ecur the field with current.

With thermal voltages ve = k_B·Tₑ/e and vi = k_B·Tᵢ/e, the Einstein relation reads de = ue·ve, di = ui·vi; Dtemp is Dsym so rewritten, and fsym = (1−ui/ue)/(1+ui/ue).

With space charge, nele and nion are the electron and ion densities: a background nn plus ripples of wavenumber k and amplitudes z·ae, z·ai (z scales both); w = e·nn/ε₀.
-/

open Real

namespace AmbipolarDiffusionOfElectronsAndIons

/-- In the ambipolar field Esym = −(de − di)/(ui + ue) · g/nn, the ion flux equals the electron flux. -/
theorem ambipolar_field_equalizes_fluxes (ui ue di de nn g Esym : ℝ) (hui : 0 < ui) (hue : 0 < ue) (hdi : 0 < di) (hde : 0 < de)
    (hnn : 0 < nn) (eEsym : Esym = (-(de - di)) / (ui + ue) * g / nn) :
    ui * nn * Esym - di * g = (-ue) * nn * Esym - de * g := by
  subst eEsym
  field_simp
  ring

/-- In the ambipolar field, the ion flux from drift and diffusion together is −Dsym·g, with Dsym = (ui·de + ue·di)/(ui + ue). -/
theorem ion_flux_in_ambipolar_field_obeys_fick_law (ui ue di de nn g Dsym Esym : ℝ) (hui : 0 < ui) (hue : 0 < ue) (hdi : 0 < di)
    (hde : 0 < de) (hnn : 0 < nn) (eDsym : Dsym = (ui * de + ue * di) / (ui + ue))
    (eEsym : Esym = (-(de - di)) / (ui + ue) * g / nn) :
    ui * nn * Esym - di * g = (-Dsym) * g := by
  subst eEsym eDsym
  field_simp
  ring

/-- For cosine ripples in the ion and electron densities, the field z·(e/ε₀)·(ai − ae)·sin(kx)/k has the x-derivative (e/ε₀)·(nion − nele), where e/ε₀ = w/nn. This is stated for positive x, ai and ae. -/
theorem ripple_field_satisfies_gauss_law (nn k w x ai ae z nele nion : ℝ) (hnn : 0 < nn) (hk : 0 < k) (hw : 0 < w) (hx : 0 < x)
    (hai : 0 < ai) (hae : 0 < ae) (enele : nele = nn + z * ae * cos (k * x))
    (enion : nion = nn + z * ai * cos (k * x)) :
    deriv (fun x ↦ z * (w / nn) * (ai - ae) * sin (k * x) / k) x = w / nn * (nion - nele) := by
  subst enion enele
  have hder : HasDerivAt (fun x ↦ z * (w / nn) * (ai - ae) * sin (k * x) / k) _ x :=
    (((hasDerivAt_id' _).const_mul k).sin.const_mul (z * (w / nn) * (ai - ae))).div_const k
  rw [hder.deriv]
  field_simp
  ring

/-- The electron diffusion coefficient minus the ambipolar coefficient equals ue·(de − di)/(ui + ue). -/
theorem electron_minus_ambipolar_diffusion_coefficient (ui ue di de Dsym : ℝ) (hui : 0 < ui) (hue : 0 < ue) (hdi : 0 < di) (hde : 0 < de)
    (eDsym : Dsym = (ui * de + ue * di) / (ui + ue)) :
    de - Dsym = ue * (de - di) / (ui + ue) := by
  subst eDsym
  field_simp
  ring

/-- With the Einstein relation, the ambipolar coefficient equals the ion diffusion coefficient ui·vi times (1 + Tₑ/Tᵢ)/(1 + ui/ue), where Tₑ/Tᵢ = ve/vi. -/
theorem ambipolar_coefficient_in_terms_of_temperature_ratio (ui ue vi ve Dtemp : ℝ) (hui : 0 < ui) (hue : 0 < ue) (hvi : 0 < vi) (hve : 0 < ve)
    (eDtemp : Dtemp = (ui * (ue * ve) + ue * (ui * vi)) / (ui + ue)) :
    Dtemp = ui * vi * (1 + ve / vi) / (1 + ui / ue) := by
  subst eDtemp
  field_simp
  ring

/-- At equal electron and ion temperatures, the ambipolar coefficient is 1 + fsym times the ion diffusion coefficient ui·vi. -/
theorem equal_temperature_ambipolar_coefficient_from_ion_diffusion (ui ue vi fsym : ℝ) (hui : 0 < ui) (hue : 0 < ue) (hvi : 0 < vi)
    (efsym : fsym = (1 - ui / ue) / (1 + ui / ue)) :
    (ui * (ue * vi) + ue * (ui * vi)) / (ui + ue) = (1 + fsym) * ui * vi := by
  subst efsym
  field_simp
  ring

/-- At equal electron and ion temperatures, the ambipolar coefficient is 1 − fsym times the electron diffusion coefficient, which is then ue·vi. -/
theorem equal_temperature_ambipolar_coefficient_from_electron_diffusion (ui ue vi fsym : ℝ) (hui : 0 < ui) (hue : 0 < ue) (hvi : 0 < vi)
    (efsym : fsym = (1 - ui / ue) / (1 + ui / ue)) :
    (ui * (ue * vi) + ue * (ui * vi)) / (ui + ue) = (1 - fsym) * ue * vi := by
  subst efsym
  field_simp
  ring

/-- In the field Ecur = Esym + jj/((ui + ue)·nn), the ion flux minus the electron flux equals jj, the current density divided by e. -/
theorem flux_difference_in_field_with_current (ui ue di de nn g jj Esym Ecur : ℝ) (hui : 0 < ui) (hue : 0 < ue) (hdi : 0 < di)
    (hde : 0 < de) (hnn : 0 < nn) (eEsym : Esym = (-(de - di)) / (ui + ue) * g / nn)
    (eEcur : Ecur = Esym + jj / ((ui + ue) * nn)) :
    ui * nn * Ecur - di * g - ((-ue) * nn * Ecur - de * g) = jj := by
  subst eEcur eEsym
  field_simp
  ring

/-- In the field Ecur, the ion flux is the ambipolar diffusion flux −Dsym·g plus the fraction ui/(ui + ue) of jj. -/
theorem ion_flux_with_current (ui ue di de nn g jj Dsym Esym Ecur : ℝ) (hui : 0 < ui) (hue : 0 < ue) (hdi : 0 < di)
    (hde : 0 < de) (hnn : 0 < nn) (eDsym : Dsym = (ui * de + ue * di) / (ui + ue))
    (eEsym : Esym = (-(de - di)) / (ui + ue) * g / nn)
    (eEcur : Ecur = Esym + jj / ((ui + ue) * nn)) :
    ui * nn * Ecur - di * g = (-Dsym) * g + ui * jj / (ui + ue) := by
  subst eEcur eEsym eDsym
  field_simp
  ring

end AmbipolarDiffusionOfElectronsAndIons
